import Mathlib

/-!
# Variances in a least-squares network of proton affinities

Proton affinities are fitted by weighted least squares to readings with uncorrelated, zero-mean errors. A reaction read directly with variance ys, and predicted by the remaining network with variance rs, has the fitted variance ys·rs/(ys+rs).

In a ladder of four bases (H₂, N₂, CO₂, CH₄), the three readings of differences between neighbours each have variance Us, a reading of the difference between the ends has variance Vs, and each end has an absolute reading (anchor) of variance Zs. All these variances are positive.

The following results of the fit are taken as given. The span, the difference between the end affinities, has variance Gs = 1/(1/(3Us)+1/Vs+1/(2Zs)); without the anchors its variance is rws = 3Us·Vs/(3Us+Vs). Each end affinity has variance V1s = Zs/2+Gs/4. The ends have covariance Zs/2−Gs/4, so their correlation coefficient is (2Zs−Gs)/(2Zs+Gs).
-/

open Real

namespace VariancesInALeastSquaresNetwork

/-- The two-term approximation ys·(1 − ys/rs) for a precise direct reading, divided by the exact fitted variance ys·rs/(ys + rs), equals 1 − (ys/rs)². -/
theorem precise_reading_approximation_ratio (ys rs : ℝ) (hys : 0 < ys) (hrs : 0 < rs) :
    ys * (1 - ys / rs) / (ys * rs / (ys + rs)) = 1 - (ys / rs) ^ 2 := by
  field_simp
  ring

/-- The two-term approximation rs·(1 − rs/ys) for an imprecise direct reading, divided by the exact fitted variance ys·rs/(ys + rs), equals 1 − (rs/ys)². -/
theorem imprecise_reading_approximation_ratio (ys rs : ℝ) (hys : 0 < ys) (hrs : 0 < rs) :
    rs * (1 - rs / ys) / (ys * rs / (ys + rs)) = 1 - (rs / ys) ^ 2 := by
  field_simp
  ring

/-- The variance Zs/2 + Gs/4 of the fitted proton affinity at either end of the ladder equals Zs·(Zs + rws)/(2Zs + rws). -/
theorem end_variance_from_anchor_and_unanchored_span_variances (Us Vs Zs Gs V1s rws : ℝ) (hUs : 0 < Us) (hVs : 0 < Vs) (hZs : 0 < Zs)
    (eGs : Gs = 1 / (1 / (3 * Us) + 1 / Vs + 1 / (2 * Zs))) (eV1s : V1s = Zs / 2 + Gs / 4)
    (erws : rws = 3 * Us * Vs / (3 * Us + Vs)) :
    V1s = Zs * (Zs + rws) / (2 * Zs + rws) := by
  subst erws eV1s eGs
  field_simp
  ring

/-- The correlation coefficient (2Zs − Gs)/(2Zs + Gs) of the fitted proton affinities at the two ends of the ladder equals Zs/(Zs + rws). -/
theorem end_correlation_from_anchor_and_unanchored_span_variances (Us Vs Zs Gs rws : ℝ) (hUs : 0 < Us) (hVs : 0 < Vs) (hZs : 0 < Zs)
    (eGs : Gs = 1 / (1 / (3 * Us) + 1 / Vs + 1 / (2 * Zs)))
    (erws : rws = 3 * Us * Vs / (3 * Us + Vs)) :
    (2 * Zs - Gs) / (2 * Zs + Gs) = Zs / (Zs + rws) := by
  subst erws eGs
  field_simp
  ring

end VariancesInALeastSquaresNetwork
